import Mathlib

/-!
# Plug flow through a deactivating catalyst bed

Gas passes in plug flow through an isothermal catalyst bed whose activity multiplies the reaction rate and is independent of concentration.

In the first theorem a reactant is consumed irreversibly to first order. The activity is exp(−g·t), with decay constant g and time t; kk is the fresh-catalyst rate constant and z the position as a fraction of bed length. The void fraction is 2/5 and the space time (bed volume over volume flow) is 1/2 in the chosen time unit. The differentiated expression is ln(C/C₀), with C the local and C₀ the feed concentration.

The second theorem concerns CO + 2 H₂ ⇌ CH₃OH at constant hydrogen concentration, with methanol-free feed and quasi-steady flow. Here t is space time times activity, kf and kr are the fresh-catalyst forward and reverse rate constants, and conv is the CO conversion at the outlet.
-/

open Real

namespace PlugFlowThroughADeactivatingCatalyst

/-- The given expression for ln(C/C₀) satisfies the plug-flow balance with accumulation in the voids, flow along the bed and first-order consumption on a catalyst of exponentially decaying activity. -/
theorem log_concentration_satisfies_plug_flow_balance (g t kk z : ℝ) (hg : 0 < g) (ht : 0 < t) (hkk : 0 < kk) (hz : 0 < z) :
    2 / 5 * deriv (fun t ↦ (-(5 * kk / (2 * g))) * (exp ((-g) * (t - z / 5)) - exp ((-g) * t))) t + 2 * deriv (fun z ↦ (-(5 * kk / (2 * g))) * (exp ((-g) * (t - z / 5)) - exp ((-g) * t))) z = (-kk) * exp ((-g) * t) := by
  have hder1 : HasDerivAt (fun t ↦ (-(5 * kk / (2 * g))) * (exp ((-g) * (t - z / 5)) - exp ((-g) * t))) _ t :=
    ((((hasDerivAt_id' _).sub_const (z / 5)).const_mul (-g)).exp.fun_sub ((hasDerivAt_id' _).const_mul (-g)).exp).const_mul (-(5 * kk / (2 * g)))
  have hder2 : HasDerivAt (fun z ↦ (-(5 * kk / (2 * g))) * (exp ((-g) * (t - z / 5)) - exp ((-g) * t))) _ z :=
    (((((hasDerivAt_id' _).div_const 5).const_sub t).const_mul (-g)).exp.sub_const (exp ((-g) * t))).const_mul (-(5 * kk / (2 * g)))
  rw [hder1.deriv, hder2.deriv]
  field_simp
  ring

/-- The derivative of the CO conversion with respect to the product of space time and activity equals the forward term kf·(1 − conv) minus the reverse term kr·conv. -/
theorem deriv_conversion_eq_forward_sub_reverse (t kf kr conv : ℝ) (ht : 0 < t) (hkf : 0 < kf) (hkr : 0 < kr)
    (econv : conv = kf / (kf + kr) * (1 - exp ((-(kf + kr)) * t))) :
    deriv (fun t ↦ kf / (kf + kr) * (1 - exp ((-(kf + kr)) * t))) t = kf * (1 - conv) - kr * conv := by
  subst econv
  have hder : HasDerivAt (fun t ↦ kf / (kf + kr) * (1 - exp ((-(kf + kr)) * t))) _ t :=
    (((hasDerivAt_id' _).const_mul (-(kf + kr))).exp.const_sub 1).const_mul (kf / (kf + kr))
  rw [hder.deriv]
  field_simp
  ring

end PlugFlowThroughADeactivatingCatalyst
